import Mathlib

/-!
# Effective width of stacked sheets and fins at equal footprint

Two transistors are compared: nn fins (thickness tt, height Hh, centre-to-centre pitch Pp), gated on sidewalls and tops, and NN stacked sheets (thickness Tt, width Fw, gap Ss under each), gated all around. Equal footprint means Fw = (nn−1)·Pp+tt. Dl is the unused height: Hh = NN·(Tt+Ss)+Dl. In the charge-sheet, gradual-channel model, with common length, bias, threshold, mobility and capacitance per area, current is proportional to the gated perimeter, or effective width: nn·(2·Hh+tt) for the fins, 2·NN·(Fw+Tt) for the stack. R is the stack-to-fin ratio of effective widths at equal footprint. When mobilities differ, eta is the horizontal-face mobility divided by the vertical-face mobility. For corner effects, dd is the dielectric thickness, pp one body's gated perimeter, th its total gated corner angle (π for a fin, 2π for a sheet), and x stands for th·dd/pp. All variables are positive reals.
-/

open Real

namespace EffectiveWidthOfStackedSheetsAnd

/-- At equal footprint, the width ratio R equals R∞·[1 − (Pp − tt − Tt)/(nn·Pp)], where R∞ = 2·NN·Pp/(2·Hh + tt). -/
theorem width_ratio_dependence_on_fin_count (Hh tt Pp Tt nn NN : ℝ) (hHh : 0 < Hh) (htt : 0 < tt) (hPp : 0 < Pp) (hTt : 0 < Tt)
    (hnn : 0 < nn) (hNN : 0 < NN) :
    2 * NN * ((nn - 1) * Pp + tt + Tt) / (nn * (2 * Hh + tt)) = 2 * NN * Pp / (2 * Hh + tt) * (1 - (Pp - tt - Tt) / (nn * Pp)) := by
  field_simp
  ring

/-- Going from nn to nn + 1 fins, with the sheets widened to keep the footprints equal, changes R by 2·NN·(Pp − tt − Tt)/[(2·Hh + tt)·nn·(nn + 1)]. -/
theorem width_ratio_change_per_added_fin (Hh tt Pp Tt nn NN : ℝ) (hHh : 0 < Hh) (htt : 0 < tt) (hPp : 0 < Pp) (hTt : 0 < Tt)
    (hnn : 0 < nn) (hNN : 0 < NN) :
    2 * NN * (nn * Pp + tt + Tt) / ((nn + 1) * (2 * Hh + tt)) - 2 * NN * ((nn - 1) * Pp + tt + Tt) / (nn * (2 * Hh + tt)) = 2 * NN * (Pp - tt - Tt) / ((2 * Hh + tt) * nn * (nn + 1)) := by
  field_simp
  ring

/-- At equal footprint, the effective width of the stack minus that of the fins is linear in the number of fins, with slope 2·NN·Pp − (2·Hh + tt) and constant term −2·NN·(Pp − tt − Tt). -/
theorem width_difference_linear_in_fin_count (Hh tt Pp Tt nn NN : ℝ) (hHh : 0 < Hh) (htt : 0 < tt) (hPp : 0 < Pp) (hTt : 0 < Tt)
    (hnn : 0 < nn) (hNN : 0 < NN) :
    2 * NN * ((nn - 1) * Pp + tt + Tt) - nn * (2 * Hh + tt) = nn * (2 * NN * Pp - (2 * Hh + tt)) - 2 * NN * (Pp - tt - Tt) := by
  ring

/-- At equal height, Hh = NN·(Tt + Ss), the wide-device ratio R∞ = 2·NN·Pp/(2·Hh + tt) equals the fin pitch Pp divided by the sum of the vertical sheet pitch Tt + Ss and tt/(2·NN). -/
theorem wide_device_ratio_at_equal_height (tt Pp Tt Ss NN : ℝ) (htt : 0 < tt) (hPp : 0 < Pp) (hTt : 0 < Tt) (hSs : 0 < Ss)
    (hNN : 0 < NN) :
    2 * NN * Pp / (2 * (NN * (Tt + Ss)) + tt) = Pp / (Tt + Ss + tt / (2 * NN)) := by
  field_simp

/-- The effective width of NN wires (sheets of width tt) minus that of a single fin of height NN·(Tt + Ss) + Dl equals (2·NN − 1)·tt − 2·NN·Ss − 2·Dl, in which the wire thickness Tt has cancelled. -/
theorem width_difference_of_wires_and_single_fin (tt Tt Ss Dl NN : ℝ) (htt : 0 < tt) (hTt : 0 < Tt) (hSs : 0 < Ss) (hDl : 0 < Dl)
    (hNN : 0 < NN) :
    2 * NN * (tt + Tt) - 2 * (NN * (Tt + Ss) + Dl) - tt = (2 * NN - 1) * tt - 2 * NN * Ss - 2 * Dl := by
  ring

/-- With unequal mobilities on horizontal and vertical faces, the stack-to-fin current ratio 2·NN·(eta·Fw + Tt)/[nn·(2·Hh + eta·tt)] has the derivative 2·NN·(2·Hh·Fw − tt·Tt)/[nn·(2·Hh + eta·tt)²] with respect to eta. -/
theorem current_ratio_derivative_in_mobility_ratio (Hh tt Tt eta Fw nn NN : ℝ) (hHh : 0 < Hh) (htt : 0 < tt) (hTt : 0 < Tt) (heta : 0 < eta)
    (hFw : 0 < Fw) (hnn : 0 < nn) (hNN : 0 < NN) :
    deriv (fun eta ↦ 2 * NN * (eta * Fw + Tt) / (nn * (2 * Hh + eta * tt))) eta = 2 * NN * (2 * Hh * Fw - tt * Tt) / (nn * (2 * Hh + eta * tt) ^ 2) := by
  have hder : HasDerivAt (fun eta ↦ 2 * NN * (eta * Fw + Tt) / (nn * (2 * Hh + eta * tt))) _ eta :=
    ((((hasDerivAt_id' _).mul_const Fw).add_const Tt).const_mul (2 * NN)).fun_div ((((hasDerivAt_id' _).mul_const tt).const_add (2 * Hh)).const_mul nn) (by positivity)
  rw [hder.deriv]
  field_simp
  ring

/-- For x > 0, the derivative of ln(1 + x) − 2x/(2 + x) with respect to x is x²/[(1 + x)·(2 + x)²]. -/
theorem derivative_of_log_minus_rational_estimate (x : ℝ) (hx : 0 < x) :
    deriv (fun x ↦ log (1 + x) - 2 * x / (2 + x)) x = x ^ 2 / ((1 + x) * (2 + x) ^ 2) := by
  have hder : HasDerivAt (fun x ↦ log (1 + x) - 2 * x / (2 + x)) _ x :=
    (((hasDerivAt_id' _).const_add 1).log (by positivity)).fun_sub (((hasDerivAt_id' _).const_mul 2).fun_div ((hasDerivAt_id' _).const_add 2) (by positivity))
  rw [hder.deriv]
  field_simp
  ring

/-- Replacing ln(1 + x) by 2x/(2 + x) in the corner-corrected width estimate th·dd/ln(1 + x), with x = th·dd/pp, gives the gated perimeter pp plus th·dd/2. -/
theorem corner_width_expression_with_rational_estimate (dd pp th : ℝ) (hdd : 0 < dd) (hpp : 0 < pp) (hth : 0 < th) :
    th * dd * (2 + th * dd / pp) / (2 * (th * dd / pp)) = pp + th * dd / 2 := by
  field_simp

end EffectiveWidthOfStackedSheetsAnd
